import Mathlib

/-!
# Slope of the characteristic curve of a thin transparent positive resist

A positive resist film receives the same dose E at every depth and is developed for a fixed time. Its dissolution rate is constant in time and proportional to E^gs, where gs > 0 is the dimensionless exponent of the rate law. The dose to clear E₀ is the smallest dose that removes the whole film in this time. The variable u = ln(E/E₀) is the natural logarithm of the dose relative to the dose to clear. For u ≤ 0, the remaining thickness divided by the initial thickness is 1 − exp(gs·u). The derivatives below are those of this expression with respect to u, taken as a function on all real u.
-/

open Real

namespace SlopeOfTheCharacteristicCurveOf

/-- The derivative of the thickness fraction formula 1 − exp(gs·u) with respect to the logarithmic dose u is −gs·exp(gs·u). -/
theorem deriv_thickness_fraction_wrt_log_dose (gs u : ℝ) (hgs : 0 < gs) :
    deriv (fun u ↦ 1 - exp (gs * u)) u = (-gs) * exp (gs * u) := by
  have hder : HasDerivAt (fun u ↦ 1 - exp (gs * u)) _ u :=
    ((hasDerivAt_id' _).const_mul gs).exp.const_sub 1
  rw [hder.deriv]
  ring

/-- At the dose to clear, u = 0, the thickness fraction formula 1 − exp(gs·u) has the slope −gs per unit of u. -/
theorem deriv_thickness_fraction_at_dose_to_clear (gs : ℝ) (hgs : 0 < gs) :
    deriv (fun u ↦ 1 - exp (gs * u)) 0 = -gs := by
  have hder : HasDerivAt (fun u ↦ 1 - exp (gs * u)) _ 0 :=
    ((hasDerivAt_id' _).const_mul gs).exp.const_sub 1
  rw [hder.deriv]
  norm_num

end SlopeOfTheCharacteristicCurveOf
